import Mathlib

/-!
# Isolated core excitation of magnesium: closed-channel amplitude and Lorentzian resonance profile

In isolated core excitation of magnesium, 3snd → 3pn′d, the final state has an open channel (3s core, free electron) and a closed channel (3p core, outer electron with effective quantum number ν′ and quantum defect μ₂). Atomic units are used. The off-diagonal reaction-matrix element p couples the channels, and th is the phase π(ν′ + μ₂).

With Z the closed-channel amplitude, decay of that channel and normalisation per unit energy require Z²[(sin th / p)² + (p cos th)²] = 1. The spectral density of the autoionising series is ν′³Z².

The symbol a is the value of ν′ at a resonance centre, and w is the photon energy minus its value at that centre. For p² ≪ 1 and small w, the density is approximated by setting sin² th = π²a⁶w², cos² th = 1 and ν′ = a elsewhere. The theorems verify the algebraic steps.
-/

open Real

namespace IsolatedCoreExcitationOfMagnesiumClosed

/-- For positive coupling p and non-zero denominators, the squared closed-channel amplitude 1/[(sin th / p)² + (p cos th)²] equals p²/(sin² th + p⁴ cos² th). -/
theorem closed_channel_amplitude_squared_simplifies (p th : ℝ) (hp : 0 < p) (hne : (sin th / p) ^ 2 + (p * cos th) ^ 2 ≠ 0)
    (hne1 : (sin th) ^ 2 + p ^ 4 * (cos th) ^ 2 ≠ 0) :
    1 / ((sin th / p) ^ 2 + (p * cos th) ^ 2) = p ^ 2 / ((sin th) ^ 2 + p ^ 4 * (cos th) ^ 2) := by
  field_simp

/-- For positive a, p and w, the near-resonance form a³p²/(π²a⁶w² + p⁴) of the spectral density equals the Lorentzian (γ/(2π))/(w² + γ²/4) with autoionisation width γ = 2p²/(πa³). -/
theorem approximate_spectral_density_eq_lorentzian (a p w : ℝ) (ha : 0 < a) (hp : 0 < p) (hw : 0 < w) :
    a ^ 3 * p ^ 2 / (π ^ 2 * a ^ 6 * w ^ 2 + p ^ 4) = 2 * p ^ 2 / (π * a ^ 3) / (2 * π) / (w ^ 2 + (2 * p ^ 2 / (π * a ^ 3)) ^ 2 / 4) := by
  field_simp
  ring

end IsolatedCoreExcitationOfMagnesiumClosed
